import Mathlib

/-!
# Contrast of a DNQ–novolac resist in positive tone and image reversal

Light converts diazonaphthoquinone (DNQ) in a novolac film into acid, one molecule for one. With local dose E and exposure rate constant C, u = CE is the dimensionless dose, and the DNQ fraction exp(−u) remains. The dissolution rate is R = R₀aⁿ with n > 0, where a is the acid at development divided by the initial DNQ. The contrast is |d ln R/d ln E|.

In positive tone, a = 1 − exp(−u) and the contrast is nu/(exp(u) − 1). In image reversal, a bake removes the acid and a flood exposure converts all remaining DNQ, giving a = exp(−u) and contrast nu. If a fraction r of the first-exposure acid survives the bake, a = r + (1 − r)exp(−u). The symbols m1 and m2 are the DNQ fractions left at two points after the first exposure.
-/

open Real

namespace ContrastOfADnqNovolacResist

/-- For u > 0, the positive-tone contrast divided by n, u/(exp(u) − 1), has the derivative (exp(u) − 1 − u exp(u))/(exp(u) − 1)² with respect to u. -/
theorem deriv_positive_tone_contrast_over_n (u : ℝ) (hu : 0 < u) (hne : exp u - 1 ≠ 0) (hne1 : (exp u - 1) ^ 2 ≠ 0) :
    deriv (fun u ↦ u / (exp u - 1)) u = (exp u - 1 - u * exp u) / (exp u - 1) ^ 2 := by
  have hder : HasDerivAt (fun u ↦ u / (exp u - 1)) _ u :=
    (hasDerivAt_id' _).fun_div ((hasDerivAt_id' _).exp.sub_const 1) hne
  rw [hder.deriv]
  ring

/-- For u > 0, the ratio exp(u) − 1 of reversal contrast to positive-tone contrast, with no acid surviving the bake, equals the positive-tone acid fraction 1 − exp(−u) divided by the reversal acid fraction exp(−u). -/
theorem contrast_ratio_eq_acid_fraction_ratio (u : ℝ) (hu : 0 < u) :
    exp u - 1 = (1 - exp (-u)) / exp (-u) := by
  simp only [Real.exp_add, Real.exp_sub, Real.exp_neg]
  field_simp

/-- The difference between two points in the product of unconverted and converted DNQ fractions, m1(1 − m1) − m2(1 − m2), factorises as (m1 − m2)(1 − m1 − m2). -/
theorem unconverted_times_converted_difference_factorises (m1 m2 : ℝ) (hm1 : 0 < m1) (hm2 : 0 < m2) :
    m1 * (1 - m1) - m2 * (1 - m2) = (m1 - m2) * (1 - m1 - m2) := by
  ring

/-- For u > 0, a surviving fraction r > 0 and a nonzero reversal acid fraction a = r + (1 − r)exp(−u), the logarithmic slope u · d(ln a)/du equals −(1 − r)u exp(−u)/a. -/
theorem reversal_acid_log_slope_with_surviving_acid (u r : ℝ) (hu : 0 < u) (hr : 0 < r) (hne : r + (1 - r) * exp (-u) ≠ 0) :
    u * deriv (fun u ↦ log (r + (1 - r) * exp (-u))) u = (-(1 - r)) * u * exp (-u) / (r + (1 - r) * exp (-u)) := by
  have hder : HasDerivAt (fun u ↦ log (r + (1 - r) * exp (-u))) _ u :=
    (((hasDerivAt_id' _).fun_neg.exp.const_mul (1 - r)).const_add r).log hne
  rw [hder.deriv]
  ring

end ContrastOfADnqNovolacResist
